import Mathlib

/-!
# Conductivity of Y-doped BaZrO₃: response to oxygen pressure and to doubled yttrium content

Dry Y-doped BaZrO₃ is in equilibrium with oxygen at partial pressure P. Defects are dilute, unassociated and obey ideal mass action. The fully ionised yttrium acceptors fix the oxygen-vacancy density at half their own, electrons and holes being few. The electron and hole conductivities then vary as P^(−1/4) and P^(1/4) and are equal at P = P₀. Their sum is σ_el = σ_min cosh[¼ ln(P/P₀)], with σ_min its minimum. The variable pp is the ratio P/P₀, and log is the natural logarithm.

The symbols si, s1 and s2 are the ionic, electron and hole conductivities before the yttrium content is doubled; their sum is the total conductivity. At fixed pressure, temperature, mobilities and lattice constant, the doubling multiplies them in this model by 2, 1/√2 and √2 respectively. These factors and the cosh law are taken as given.
-/

open Real

namespace ConductivityOfYDopedBazroResponse

/-- For pp = P/P₀ > 0, pp times the derivative of ln(σ_el/σ_min) = ln cosh(¼ ln pp) with respect to pp, that is, the logarithmic slope d ln σ_el / d ln P, equals ¼ tanh(¼ ln pp). -/
theorem log_slope_of_electronic_conductivity_eq_quarter_tanh (pp : ℝ) (hpp : 0 < pp) :
    pp * deriv (fun pp ↦ log (cosh (log pp / 4))) pp = tanh (log pp / 4) / 4 := by
  have hder : HasDerivAt (fun pp ↦ log (cosh (log pp / 4))) _ pp :=
    (((hasDerivAt_id' _).log (by positivity)).div_const 4).cosh.log (by positivity)
  rw [hder.deriv]
  rw [Real.tanh_eq_sinh_div_cosh]
  field_simp

/-- When the ionic, electron and hole conductivities go from si, s1 and s2 to 2·si, s1/√2 and √2·s2, as on doubling the yttrium content, the total conductivity changes by (1 − 1/√2)·[(2 + √2)·si + √2·s2 − s1]. -/
theorem total_conductivity_change_on_doubling_yttrium_factorises (si s1 s2 : ℝ) (hsi : 0 < si) (hs1 : 0 < s1) (hs2 : 0 < s2) :
    2 * si + s1 / √2 + √2 * s2 - si - s1 - s2 = (1 - 1 / √2) * ((2 + √2) * si + √2 * s2 - s1) := by
  grind

end ConductivityOfYDopedBazroResponse
